import Mathlib

/-!
# Step-flow growth: adatom density on a terrace and growth rate of in-phase step meandering

A vicinal surface grows by step flow. Adatoms diffuse quasi-statically, neither desorb nor nucleate, and attach only to the ascending step, in local equilibrium. Fs is the deposition flux, Ds the diffusion coefficient, Ls the terrace width, cs the equilibrium adatom density at a straight step, Os the area per site, and Gs the capillary length (Os·stiffness/k_BT).

The following expressions are taken as given. For straight steps, the density at distance y from the ascending step is c₀(y) = cs + (Fs/Ds)(Ls·y − y²/2). For p = Fs·Ls³/(Ds·cs·Gs) ≪ 1, a small in-phase meander of wave number q has the long-wave growth rate Os·Fs·Ls²·q²/2 − Os·Ds·Ls·cs·Gs·q⁴, peaking at q = qsym. With k = q·Ls/√p, the rate to second order in p, in units of Os·Fs, is p(k²/2 − k⁴) + p²(k⁶/3 − k⁴/8).
-/

open Real

namespace StepFlowGrowthAdatomDensityOn

/-- At the ascending step, y = 0, the adatom density c₀ equals the equilibrium density cs. -/
theorem density_at_ascending_step_eq_equilibrium (Fs Ds Ls cs : ℝ) (hFs : 0 < Fs) (hDs : 0 < Ds) (hLs : 0 < Ls) (hcs : 0 < cs) :
    cs + Fs / Ds * (Ls * 0 - 0 ^ 2 / 2) = cs := by
  ring

/-- The slope of the adatom density c₀ is zero at the descending step, y = Ls. -/
theorem density_gradient_vanishes_at_descending_step (Fs Ds Ls cs : ℝ) (hFs : 0 < Fs) (hDs : 0 < Ds) (hLs : 0 < Ls) (hcs : 0 < cs) :
    deriv (fun y ↦ cs + Fs / Ds * (Ls * y - y ^ 2 / 2)) Ls = 0 := by
  have hder : HasDerivAt (fun y ↦ cs + Fs / Ds * (Ls * y - y ^ 2 / 2)) _ Ls :=
    ((((hasDerivAt_id' _).const_mul Ls).fun_sub (((hasDerivAt_id' _).fun_pow 2).div_const 2)).const_mul (Fs / Ds)).const_add cs
  rw [hder.deriv]
  ring

/-- The speed of a straight step, Os·Ds·c₀′(0), equals Os·Fs·Ls, the deposition rate in monolayers per unit time multiplied by the terrace width. -/
theorem straight_step_speed_eq_deposition_rate_mul_terrace_width (Fs Ds Ls cs Os : ℝ) (hFs : 0 < Fs) (hDs : 0 < Ds) (hLs : 0 < Ls) (hcs : 0 < cs)
    (hOs : 0 < Os) :
    Os * Ds * deriv (fun y ↦ cs + Fs / Ds * (Ls * y - y ^ 2 / 2)) 0 = Os * Fs * Ls := by
  have hder : HasDerivAt (fun y ↦ cs + Fs / Ds * (Ls * y - y ^ 2 / 2)) _ 0 :=
    ((((hasDerivAt_id' _).const_mul Ls).fun_sub (((hasDerivAt_id' _).fun_pow 2).div_const 2)).const_mul (Fs / Ds)).const_add cs
  rw [hder.deriv]
  field_simp
  ring

/-- The adatom coverage at the descending step, Os·c₀(Ls), equals the equilibrium coverage Os·cs plus Os·Fs·Ls²/(2·Ds). -/
theorem adatom_coverage_at_descending_step (Fs Ds Ls cs Os : ℝ) (hFs : 0 < Fs) (hDs : 0 < Ds) (hLs : 0 < Ls) (hcs : 0 < cs)
    (hOs : 0 < Os) :
    Os * (cs + Fs / Ds * (Ls * Ls - Ls ^ 2 / 2)) = Os * cs + Os * Fs * Ls ^ 2 / (2 * Ds) := by
  ring

/-- With qsym = ½·√(Fs·Ls/(Ds·cs·Gs)), the long-wave growth rate is zero at the wave number √2·qsym. The equation is written with 1 added to both sides. -/
theorem long_wave_growth_rate_vanishes_at_sqrt_two_mul_peak_wave_number (Fs Ds Ls cs Gs Os qsym : ℝ) (hFs : 0 < Fs) (hDs : 0 < Ds) (hLs : 0 < Ls) (hcs : 0 < cs)
    (hGs : 0 < Gs) (hOs : 0 < Os) (eqsym : qsym = √(Fs * Ls / (Ds * cs * Gs)) / 2) :
    1 + (Os * Fs * Ls ^ 2 * (√2 * qsym) ^ 2 / 2 - Os * Ds * Ls * cs * Gs * (√2 * qsym) ^ 4) = 1 := by
  subst eqsym
  grind

/-- At k = 1/2, which corresponds to q = qsym, the second-order expression for the growth rate in units of Os·Fs equals (p/16)(1 − p/24). -/
theorem second_order_growth_rate_at_long_wave_peak (p : ℝ) (hp : 0 < p) :
    p * ((1 / 2) ^ 2 / 2 - (1 / 2) ^ 4) + p ^ 2 * ((1 / 2) ^ 6 / 3 - (1 / 2) ^ 4 / 8) = p / 16 * (1 - p / 24) := by
  ring

end StepFlowGrowthAdatomDensityOn
